import Mathlib

/-!
# Steady state of gallium implanted during silicon milling when gallium takes up volume

A Ga⁺ beam of flux Js mills Si of number density Ns, sputtering Ys Si atoms per ion. Each Si atom occupies volume 1/Ns, each Ga atom ws/Ns. Volumes add, both species move together without diffusion, and the range density is independent of dose.

At depth x below the moving surface, fg is the range density and Gg the fraction of ions stopping deeper. They take the example form fg = x·exp(−x/a)/a², peaking at depth a, and Gg = (1+x/a)·exp(−x/a). In the steady state, vsurf is the speed of the advancing surface, uflow the material's speed towards the surface, and nGa and nSi are the number densities; their formulas are taken as given. The saturated dose is the depth integral of nGa.

The positive number gq stands for the fraction stopping deeper in any range distribution, es stands for ws/Ys, and etas = ws/(Ys+ws).
-/

open Real

namespace SteadyStateOfGalliumImplantedDuring

/-- For the example range density, the flow speed u(x) = Ys·Js/Ns + ws·Js·Gg/Ns satisfies the volume balance −Ns·du/dx = ws·Js·fg at every positive depth. -/
theorem flow_speed_satisfies_volume_balance (x a Ys ws Ns Js fg : ℝ) (hx : 0 < x) (ha : 0 < a) (hYs : 0 < Ys) (hws : 0 < ws)
    (hNs : 0 < Ns) (hJs : 0 < Js) (efg : fg = x * exp ((-x) / a) / a ^ 2) :
    (-Ns) * deriv (fun x ↦ Ys * Js / Ns + ws * Js * ((1 + x / a) * exp ((-x) / a)) / Ns) x = ws * Js * fg := by
  subst efg
  have hder : HasDerivAt (fun x ↦ Ys * Js / Ns + ws * Js * ((1 + x / a) * exp ((-x) / a)) / Ns) _ x :=
    ((((((hasDerivAt_id' _).div_const a).const_add 1).fun_mul ((hasDerivAt_id' _).fun_neg.div_const a).exp).const_mul (ws * Js)).div_const Ns).const_add (Ys * Js / Ns)
  rw [hder.deriv]
  field_simp
  ring

/-- For the example range density, with uflow = vsurf + ws·Js·Gg/Ns, vsurf = Ys·Js/Ns and nSi = Ns·Ys/(Ys + ws·Gg), the Si flux uflow·nSi equals the sputtered flux Ys·Js at every positive depth. -/
theorem steady_silicon_flux_equals_sputtered_flux (x a Ys ws Ns Js Gg nSi vsurf uflow : ℝ) (hx : 0 < x) (ha : 0 < a) (hYs : 0 < Ys)
    (hws : 0 < ws) (hNs : 0 < Ns) (hJs : 0 < Js) (eGg : Gg = (1 + x / a) * exp ((-x) / a))
    (enSi : nSi = Ns * Ys / (Ys + ws * Gg)) (evsurf : vsurf = Ys * Js / Ns)
    (euflow : uflow = vsurf + ws * Js * Gg / Ns) :
    uflow * nSi = Ys * Js := by
  subst euflow evsurf enSi eGg
  field_simp

/-- For the example range density, the steady densities nGa = Ns·Gg/(Ys + ws·Gg) and nSi = Ns·Ys/(Ys + ws·Gg) satisfy the packing rule nSi + ws·nGa = Ns at every positive depth. -/
theorem steady_densities_satisfy_packing_rule (x a Ys ws Ns Gg nGa nSi : ℝ) (hx : 0 < x) (ha : 0 < a) (hYs : 0 < Ys) (hws : 0 < ws)
    (hNs : 0 < Ns) (eGg : Gg = (1 + x / a) * exp ((-x) / a))
    (enGa : nGa = Ns * Gg / (Ys + ws * Gg)) (enSi : nSi = Ns * Ys / (Ys + ws * Gg)) :
    nSi + ws * nGa = Ns := by
  subst enSi enGa eGg
  field_simp

/-- The dose integrand gq/(1 + es·gq), which is the steady Ga density in units of Ns/Ys, equals the uncorrected term gq, minus the first-order term es·gq², plus the exact remainder es²·gq³/(1 + es·gq). -/
theorem dose_integrand_first_order_with_remainder (es gq : ℝ) (hes : 0 < es) (hgq : 0 < gq) :
    gq / (1 + es * gq) = gq - es * gq ^ 2 + es ^ 2 * gq ^ 3 / (1 + es * gq) := by
  field_simp
  ring

/-- The steady Ga density in units of Ns, gq/(Ys + ws·gq), equals the sum of gq and the straggling term etas·gq·(1 − gq)/(1 − etas·(1 − gq)), all divided by Ys + ws. The denominator of the straggling term is assumed nonzero. -/
theorem gallium_density_split_with_straggling_term (Ys ws gq etas : ℝ) (hYs : 0 < Ys) (hws : 0 < ws) (hgq : 0 < gq)
    (hne : 1 - etas * (1 - gq) ≠ 0) (eetas : etas = ws / (Ys + ws)) :
    gq / (Ys + ws * gq) = (gq + etas * gq * (1 - gq) / (1 - etas * (1 - gq))) / (Ys + ws) := by
  subst eetas
  grind

/-- For etas = ws/(Ys + ws), with 1 − etas nonzero, the ratio etas/(1 − etas) equals ws/Ys, the Ga-to-Si atomic volume ratio divided by the Si yield. -/
theorem eta_over_one_minus_eta_eq_volume_ratio_over_yield (Ys ws etas : ℝ) (hYs : 0 < Ys) (hws : 0 < ws) (hne : 1 - etas ≠ 0)
    (eetas : etas = ws / (Ys + ws)) :
    etas / (1 - etas) = ws / Ys := by
  subst eetas
  grind

end SteadyStateOfGalliumImplantedDuring
